import Mathlib

/-!
# Screening current and surface charge layer of a superconductor

A superconductor fills x > 0 and carries a stationary screening current. Electrons have mass ms and charge −es; ns is the uniform superfluid density, mus the vacuum permeability. The magnetic field (along z) at depth x is taken as Bx = Bs·exp(−x/lamS), with surface value Bs and London penetration depth lamS = √(ms/(mus·ns·es²)). The superfluid velocity and current density (along y) are velS = −es·lamS·Bx/ms and curS = −es·ns·velS.

In a model of the surface layer, u is the coordinate pointing into the metal, nt the bulk electron density and epss the vacuum permittivity. The ions form a uniform background of charge density es·nt ending abruptly at u = 0. The assumed electron densities, nout outside and nin inside, vary exponentially with decay length aa.
-/

open Real

namespace ScreeningCurrentAndSurfaceChargeLayer

/-- The exponentially decaying magnetic field and the supercurrent density satisfy Ampère's law, −dBx/dx = mus·curS. -/
theorem screening_profile_satisfies_ampere_law (x ms es ns mus Bs lamS Bx velS curS : ℝ) (hx : 0 < x) (hms : 0 < ms) (hes : 0 < es)
    (hns : 0 < ns) (hmus : 0 < mus) (hBs : 0 < Bs)
    (elamS : lamS = √(ms / (mus * ns * es ^ 2))) (eBx : Bx = Bs * exp ((-x) / lamS))
    (evelS : velS = (-es) * lamS * Bx / ms) (ecurS : curS = (-es) * ns * velS) :
    -deriv (fun x ↦ Bs * exp ((-x) / √(ms / (mus * ns * es ^ 2)))) x = mus * curS := by
  subst ecurS evelS eBx elamS
  have hder : HasDerivAt (fun x ↦ Bs * exp ((-x) / √(ms / (mus * ns * es ^ 2)))) _ x :=
    ((hasDerivAt_id' _).fun_neg.div_const (√(ms / (mus * ns * es ^ 2)))).exp.const_mul Bs
  rw [hder.deriv]
  grind

/-- The superfluid velocity v = −es·lamS·Bx/ms satisfies the London equation, ms·dv/dx = es·Bx. -/
theorem screening_profile_satisfies_london_equation (x ms es ns mus Bs lamS Bx : ℝ) (hx : 0 < x) (hms : 0 < ms) (hes : 0 < es) (hns : 0 < ns)
    (hmus : 0 < mus) (hBs : 0 < Bs) (elamS : lamS = √(ms / (mus * ns * es ^ 2)))
    (eBx : Bx = Bs * exp ((-x) / lamS)) :
    ms * deriv (fun x ↦ (-es) * √(ms / (mus * ns * es ^ 2)) * (Bs * exp ((-x) / √(ms / (mus * ns * es ^ 2)))) / ms) x = es * Bx := by
  subst eBx elamS
  have hder : HasDerivAt (fun x ↦ (-es) * √(ms / (mus * ns * es ^ 2)) * (Bs * exp ((-x) / √(ms / (mus * ns * es ^ 2)))) / ms) _ x :=
    ((((hasDerivAt_id' _).fun_neg.div_const (√(ms / (mus * ns * es ^ 2)))).exp.const_mul Bs).const_mul ((-es) * √(ms / (mus * ns * es ^ 2)))).div_const ms
  rw [hder.deriv]
  field_simp

/-- For the exponential screening profile, the Lorentz force per volume curS·Bx equals minus the derivative of the magnetic pressure Bx²/(2·mus) with respect to x. -/
theorem lorentz_force_eq_neg_magnetic_pressure_gradient (x ms es ns mus Bs lamS Bx velS curS : ℝ) (hx : 0 < x) (hms : 0 < ms) (hes : 0 < es)
    (hns : 0 < ns) (hmus : 0 < mus) (hBs : 0 < Bs)
    (elamS : lamS = √(ms / (mus * ns * es ^ 2))) (eBx : Bx = Bs * exp ((-x) / lamS))
    (evelS : velS = (-es) * lamS * Bx / ms) (ecurS : curS = (-es) * ns * velS) :
    curS * Bx = -deriv (fun x ↦ (Bs * exp ((-x) / √(ms / (mus * ns * es ^ 2)))) ^ 2 / (2 * mus)) x := by
  subst ecurS evelS eBx elamS
  have hder : HasDerivAt (fun x ↦ (Bs * exp ((-x) / √(ms / (mus * ns * es ^ 2)))) ^ 2 / (2 * mus)) _ x :=
    ((((hasDerivAt_id' _).fun_neg.div_const (√(ms / (mus * ns * es ^ 2)))).exp.const_mul Bs).fun_pow 2).div_const (2 * mus)
  rw [hder.deriv]
  grind

/-- For the model electron density outside the ion edge, nout = nt·exp(u/aa)/2, the electric field E = −es·nt·aa·exp(u/aa)/(2·epss) satisfies Gauss's law, epss·dE/du = −es·nout. -/
theorem model_field_satisfies_gauss_law_outside_ion_edge (es nt epss aa u nout : ℝ) (hes : 0 < es) (hnt : 0 < nt) (hepss : 0 < epss)
    (haa : 0 < aa) (enout : nout = nt * exp (u / aa) / 2) :
    epss * deriv (fun u ↦ (-es) * nt * aa * exp (u / aa) / (2 * epss)) u = (-es) * nout := by
  subst enout
  have hder : HasDerivAt (fun u ↦ (-es) * nt * aa * exp (u / aa) / (2 * epss)) _ u :=
    (((hasDerivAt_id' _).div_const aa).exp.const_mul ((-es) * nt * aa)).div_const (2 * epss)
  rw [hder.deriv]
  field_simp

/-- For the model electron density inside the ion edge, nin = nt·(1 − exp(−u/aa)/2), the electric field E = −es·nt·aa·exp(−u/aa)/(2·epss) satisfies Gauss's law with the charge of ions and electrons, epss·dE/du = es·nt − es·nin. -/
theorem model_field_satisfies_gauss_law_inside_ion_edge (es nt epss aa u nin : ℝ) (hes : 0 < es) (hnt : 0 < nt) (hepss : 0 < epss) (haa : 0 < aa)
    (enin : nin = nt * (1 - exp ((-u) / aa) / 2)) :
    epss * deriv (fun u ↦ (-es) * nt * aa * exp ((-u) / aa) / (2 * epss)) u = es * nt - es * nin := by
  subst enin
  have hder : HasDerivAt (fun u ↦ (-es) * nt * aa * exp ((-u) / aa) / (2 * epss)) _ u :=
    (((hasDerivAt_id' _).fun_neg.div_const aa).exp.const_mul ((-es) * nt * aa)).div_const (2 * epss)
  rw [hder.deriv]
  field_simp
  ring

end ScreeningCurrentAndSurfaceChargeLayer
